import Mathlib

/-!
# Unilateral figure of merit of a two-port from three transducer gains

A linear two-port with scattering parameters Sᵢₖ, |S₁₁| < 1 and |S₂₂| < 1, is in a stable sinusoidal steady state. The load reflection coefficient is S₂₂*. G₀, G₊ and G₋ are the transducer gains for source reflection coefficients 0, +S₁₁* and −S₁₁*. Let X = S₁₂S₂₁S₁₁*S₂₂*/((1 − |S₁₁|²)(1 − |S₂₂|²)), with phase θ and magnitude u, the unilateral figure of merit.

In the theorems, q = |S₁₁|², pp = Re X = u cos θ and ww = |X|² = u². The gain ratios R₊ = G₀/G₊ and R₋ = G₀/G₋ enter through these expressions, taken as premises:

R₊ = (1 − q)(1 − 2·pp + ww),
R₋ = (1 + q)²/(1 − q) + 2(1 + q)·pp + (1 − q)·ww.

Both theorems are algebraic identities, stated for positive q, pp and ww with q ≠ 1.
-/

open Real

namespace UnilateralFigureOfMeritOfA

/-- For positive q, pp and ww with q ≠ 1, the expressions for the gain ratios satisfy (R₋ − R₊)/4 − q/(1 − q) = pp, which is u cos θ. -/
theorem u_cos_theta_from_gain_ratio_difference (q pp ww : ℝ) (hq : 0 < q) (hpp : 0 < pp) (hww : 0 < ww) (hne : 1 - q ≠ 0) :
    ((1 + q) ^ 2 / (1 - q) + 2 * (1 + q) * pp + (1 - q) * ww - (1 - q) * (1 - 2 * pp + ww)) / 4 - q / (1 - q) = pp := by
  field_simp
  ring

/-- For positive q, pp and ww with q ≠ 1, the expressions for the gain ratios satisfy ½[(1 + q)(R₊ − 2)/(1 − q) + R₋] = ww, the square of the unilateral figure of merit. -/
theorem u_squared_from_gain_ratios (q pp ww : ℝ) (hq : 0 < q) (hpp : 0 < pp) (hww : 0 < ww) (hne : 1 - q ≠ 0) :
    ((1 + q) / (1 - q) * ((1 - q) * (1 - 2 * pp + ww) - 2) + (1 + q) ^ 2 / (1 - q) + 2 * (1 + q) * pp + (1 - q) * ww) / 2 = ww := by
  field_simp
  ring

end UnilateralFigureOfMeritOfA
